import Mathlib

/-!
# Diffusion to a spherical sink: surface and cell boundary conditions

Solute diffuses with constant diffusion coefficient D0 outside a fixed spherical sink of radius Rs, such as a precipitate in a crystal; r is the distance from the sink's centre. The surface captures solute at a finite rate, with kap the reaction velocity, or absorbs it perfectly. For the finite rate, ak = Rs/(1 + D0/(kap·Rs)) is the effective capture radius.

For many equal sinks, each one sits at the centre of a spherical cell of radius b, whose volume is the volume per sink. No solute crosses the cell boundary. In a decaying mode, q is the radial wave number; in the approximate profile of the slowest mode, a is the effective capture radius. Concentrations are relative: to the value far away for the steady profile, and to the mode's amplitude in the cell.
-/

open Real

namespace DiffusionToASphericalSinkSurface

/-- At the sink surface r = Rs, the steady profile 1 − ak/r satisfies the reaction condition: D0 times its slope equals kap times its value. -/
theorem steady_profile_satisfies_surface_reaction_condition (Rs D0 kap ak : ℝ) (hRs : 0 < Rs) (hD0 : 0 < D0) (hkap : 0 < kap)
    (eak : ak = Rs / (1 + D0 / (kap * Rs))) :
    D0 * deriv (fun r ↦ 1 - Rs / (1 + D0 / (kap * Rs)) / r) Rs = kap * (1 - ak / Rs) := by
  subst eak
  have hder : HasDerivAt (fun r ↦ 1 - Rs / (1 + D0 / (kap * Rs)) / r) _ Rs :=
    ((hasDerivAt_const _ (Rs / (1 + D0 / (kap * Rs)))).fun_div (hasDerivAt_id' _) (by positivity)).const_sub 1
  rw [hder.deriv]
  field_simp
  ring

/-- The radial mode sin(q(r − Rs))/r has the slope (q·b·cos(q(b − Rs)) − sin(q(b − Rs)))/b² at the cell boundary r = b. -/
theorem decaying_mode_slope_at_cell_boundary (Rs b q : ℝ) (hRs : 0 < Rs) (hb : 0 < b) (hq : 0 < q) :
    deriv (fun r ↦ sin (q * (r - Rs)) / r) b = (q * b * cos (q * (b - Rs)) - sin (q * (b - Rs))) / b ^ 2 := by
  have hder : HasDerivAt (fun r ↦ sin (q * (r - Rs)) / r) _ b :=
    (((hasDerivAt_id' _).sub_const Rs).const_mul q).sin.fun_div (hasDerivAt_id' _) (by positivity)
  rw [hder.deriv]
  ring

/-- The approximate profile 1 − a/r − a·r²/(2b³) has zero slope at the cell boundary r = b. -/
theorem approximate_cell_profile_has_zero_slope_at_boundary (b a : ℝ) (hb : 0 < b) (ha : 0 < a) :
    deriv (fun r ↦ 1 - a / r - a * r ^ 2 / (2 * b ^ 3)) b = 0 := by
  have hder : HasDerivAt (fun r ↦ 1 - a / r - a * r ^ 2 / (2 * b ^ 3)) _ b :=
    (((hasDerivAt_const _ a).fun_div (hasDerivAt_id' _) (by positivity)).const_sub 1).fun_sub ((((hasDerivAt_id' _).fun_pow 2).const_mul a).div_const (2 * b ^ 3))
  rw [hder.deriv]
  field_simp
  ring

end DiffusionToASphericalSinkSurface
